import Mathlib

/-!
# Linewidth and energy decay of damped phonon polaritons

A transverse light wave couples to one infrared-active lattice mode of a crystal. The mode's displacement u obeys M(ü + g u̇ + wT² u) = qE, with mass M, effective charge q and macroscopic field E. The constant ei is the relative permittivity from all other polarization, and Sf = Nq²/(ε₀M), with N the number density of the oscillators. At fixed real wave number, w is the angular frequency of the undamped polariton, and Gam is its energy decay rate (linewidth) to first order in g. The symbol wL2 is the square of the angular frequency at the lower edge of the upper branch, and er is the undamped relative permittivity at w. For a wave of real frequency w with er > 0, the energy attenuation per unit length times the energy velocity, divided by g, tends to Sf w²/(er (wT² − w²)² + Sf w²) as g → 0.
-/

open Real

namespace LinewidthAndEnergyDecayOfDamped

/-- The relative amount by which the polariton linewidth falls short of the lattice damping rate g, 1 − Gam/g, equals ei (wT² − w²)(wL2 − w²) divided by ei (wT² − w²)² + Sf wT². -/
theorem one_sub_linewidth_ratio_eq (w wT ei Sf g Gam wL2 : ℝ) (hw : 0 < w) (hwT : 0 < wT) (hei : 0 < ei) (hSf : 0 < Sf)
    (hg : 0 < g) (hne : ei * (wT ^ 2 - w ^ 2) ^ 2 + Sf * wT ^ 2 ≠ 0)
    (eGam : Gam = g * Sf * w ^ 2 / (ei * (wT ^ 2 - w ^ 2) ^ 2 + Sf * wT ^ 2))
    (ewL2 : wL2 = wT ^ 2 + Sf / ei) :
    1 - Gam / g = ei * (wT ^ 2 - w ^ 2) * (wL2 - w ^ 2) / (ei * (wT ^ 2 - w ^ 2) ^ 2 + Sf * wT ^ 2) := by
  subst ewL2 eGam
  field_simp
  ring

/-- The weak-damping expression for the decay rate of a wave of real frequency, in units of g, equals Gam/g, the corresponding ratio for a wave of real wave number. -/
theorem weak_damping_decay_ratio_eq_linewidth_ratio (w wT ei Sf g Gam er : ℝ) (hw : 0 < w) (hwT : 0 < wT) (hei : 0 < ei) (hSf : 0 < Sf)
    (hg : 0 < g) (hne : ei * (wT ^ 2 - w ^ 2) ^ 2 + Sf * wT ^ 2 ≠ 0)
    (hne1 : wT ^ 2 - w ^ 2 ≠ 0) (hne2 : er * (wT ^ 2 - w ^ 2) ^ 2 + Sf * w ^ 2 ≠ 0)
    (eGam : Gam = g * Sf * w ^ 2 / (ei * (wT ^ 2 - w ^ 2) ^ 2 + Sf * wT ^ 2))
    (eer : er = ei + Sf / (wT ^ 2 - w ^ 2)) :
    Sf * w ^ 2 / (er * (wT ^ 2 - w ^ 2) ^ 2 + Sf * w ^ 2) = Gam / g := by
  subst eer eGam
  grind

end LinewidthAndEnergyDecayOfDamped
